import Mathlib

/-!
# Area change and chemical potentials at a curved liquid–vapour interface

A liquid and its vapour, of one component and at uniform temperature T, are separated by a curved interface without thickness. The liquid has constant molar volume Vₘ, and the vapour is an ideal gas at pressure p.

In the first theorem, a and b are the principal radii of curvature of the interface, both positive, with the centres of curvature on the liquid side. The distance d is the displacement of a surface element along its normal towards the vapour, and (1 + d/a)(1 + d/b) is the factor by which its area changes.

In the second theorem, x = p/p₀, where p₀ is the saturation pressure over a flat interface, and b = Vₘp₀/(RT), with R the gas constant. The expression log x − b(x − 1) is the chemical potential of the vapour minus that of the liquid, both at pressure p, divided by RT.
-/

open Real

namespace AreaChangeAndChemicalPotentialsAt

/-- The derivative of the area factor of a surface element with respect to the normal displacement, taken at zero displacement, is the sum of the two principal curvatures, 1/a + 1/b. -/
theorem deriv_area_factor_at_zero_displacement (a b : ℝ) (ha : 0 < a) (hb : 0 < b) :
    deriv (fun d ↦ (1 + d / a) * (1 + d / b)) 0 = 1 / a + 1 / b := by
  have hder : HasDerivAt (fun d ↦ (1 + d / a) * (1 + d / b)) _ 0 :=
    (((hasDerivAt_id' _).div_const a).const_add 1).fun_mul (((hasDerivAt_id' _).div_const b).const_add 1)
  rw [hder.deriv]
  ring

/-- The derivative of the reduced chemical potential difference log x − b(x − 1) with respect to the relative pressure x is 1/x − b. -/
theorem deriv_chemical_potential_difference (b x : ℝ) (hb : 0 < b) (hx : 0 < x) :
    deriv (fun x ↦ log x - b * (x - 1)) x = 1 / x - b := by
  have hder : HasDerivAt (fun x ↦ log x - b * (x - 1)) _ x :=
    ((hasDerivAt_id' _).log (by positivity)).fun_sub (((hasDerivAt_id' _).sub_const 1).const_mul b)
  rw [hder.deriv]
  ring

end AreaChangeAndChemicalPotentialsAt
